import Mathlib

/-!
# Saturating a deep hole in atomic layer deposition: Knudsen transport, front advance and shape response

A precursor saturates a deep circular blind hole of depth L and slowly varying diameter d. The gas is ideal and isothermal, and diffuses quasi-steadily with Knudsen coefficient vv·dd/3. Its density vanishes at a sharp front separating saturated from fresh wall.

Here dd is the local diameter, vv the mean molecular speed, nn the number density at the mouth, Kk the saturation uptake per unit wall area, and Rr = ∫dy/d(y)³ from mouth to front. The flux at the mouth is nn·vv/4; Fick's law gives the flow to the front, π·vv·nn/(12·Rr) molecules per unit time.

With s the depth divided by L and h the diameter divided by a reference diameter, the saturation dose (flux times time) is proportional to a shape factor with first-order change ∫₀¹G·δh ds. The kernel is G = 2(ρ − 3a/h⁴), where ρ = ∫₀ˢh⁻³ and a = ∫ₛ¹h.
-/

open Real

namespace SaturatingADeepHoleInAtomic

/-- The cross-sectional area π·dd²/4 times the Knudsen diffusion coefficient vv·dd/3 equals π·vv·dd³/12. -/
theorem cross_section_times_knudsen_coefficient (dd vv : ℝ) (hdd : 0 < dd) (hvv : 0 < vv) :
    π * dd ^ 2 / 4 * (vv * dd / 3) = π * vv * dd ^ 3 / 12 := by
  ring

/-- The flux nn·vv/4 times the wall uptake per unit depth Kk·π·dd, divided by the flow π·vv·nn/(12·Rr) to the front, equals 3·Kk·dd·Rr. This is the dose per unit advance of the front, with dd the diameter there. -/
theorem dose_per_unit_advance_of_front (dd Rr vv nn Kk : ℝ) (hdd : 0 < dd) (hRr : 0 < Rr) (hvv : 0 < vv) (hnn : 0 < nn)
    (hKk : 0 < Kk) :
    nn * vv / 4 * Kk * π * dd / (π * vv * nn / (12 * Rr)) = 3 * Kk * dd * Rr := by
  field_simp
  ring

/-- The response kernel 2(s − 3(1 − s)) of the straight hole, where h = 1, ρ = s and a = 1 − s, equals −2 + 8(s − 1/2) at reduced depth s > 0. -/
theorem straight_hole_kernel_about_mid_depth (s : ℝ) (hs : 0 < s) :
    2 * (s - 3 * (1 - s)) = (-2) + 8 * (s - 1 / 2) := by
  ring

end SaturatingADeepHoleInAtomic
